import Mathlib

/-!
# Film crack with its tip at the substrate: elastic mismatch and stress ahead of the tip

A crack runs through a film perpendicular to its interface with a substrate, and its tip lies on the interface. Both materials are isotropic and linearly elastic, in plane strain and perfectly bonded. The crack faces carry no singular traction, and the field is symmetric about the crack line.

Index 1 is the film and 2 the substrate: m1, m2 are the shear moduli and k1, k2 the constants 3 − 4ν, with ν Poisson's ratio. Sg is (k1 + 1)/m1 + (k2 + 1)/m2, and den is m1(k2 + 1) + m2(k1 + 1). The Dundurs parameters α and β are alg and beg; β is be in the last theorem. Near the tip, displacements vary with distance r as r^x and stresses as r^(x−1). The substrate potentials are φ = a·z^x and ψ = b·z^x, with real a and b and z the complex position measured from the tip.
-/

open Real

namespace FilmCrackWithItsTipAt

/-- The film's share of the compliance sum Sg, (k1 + 1)/(m1·Sg), equals (1 − α)/2. -/
theorem film_compliance_share_eq_half_one_sub_alpha (m1 m2 k1 k2 Sg den alg : ℝ) (hm1 : 0 < m1) (hm2 : 0 < m2) (hk1 : 0 < k1) (hk2 : 0 < k2)
    (eSg : Sg = (k1 + 1) / m1 + (k2 + 1) / m2) (eden : den = m1 * (k2 + 1) + m2 * (k1 + 1))
    (ealg : alg = (m1 * (k2 + 1) - m2 * (k1 + 1)) / den) :
    (k1 + 1) / (m1 * Sg) = (1 - alg) / 2 := by
  subst ealg eden eSg
  field_simp
  ring

/-- The difference of the reciprocal shear moduli of film and substrate, divided by the compliance sum Sg, equals −(α − β)/2. -/
theorem shear_compliance_difference_eq_neg_half_alpha_sub_beta (m1 m2 k1 k2 Sg den alg beg : ℝ) (hm1 : 0 < m1) (hm2 : 0 < m2) (hk1 : 0 < k1)
    (hk2 : 0 < k2) (eSg : Sg = (k1 + 1) / m1 + (k2 + 1) / m2)
    (eden : den = m1 * (k2 + 1) + m2 * (k1 + 1))
    (ealg : alg = (m1 * (k2 + 1) - m2 * (k1 + 1)) / den)
    (ebeg : beg = (m1 * (k2 - 1) - m2 * (k1 - 1)) / den) :
    (1 / m1 - 1 / m2) / Sg = (-(alg - beg)) / 2 := by
  subst ebeg ealg eden eSg
  field_simp
  ring

/-- The sum of the Dundurs parameters, α + β, equals 2(m1·k2 − m2·k1)/den. -/
theorem dundurs_sum_eq_moduli_difference (m1 m2 k1 k2 den alg beg : ℝ) (hm1 : 0 < m1) (hm2 : 0 < m2) (hk1 : 0 < k1) (hk2 : 0 < k2)
    (eden : den = m1 * (k2 + 1) + m2 * (k1 + 1))
    (ealg : alg = (m1 * (k2 + 1) - m2 * (k1 + 1)) / den)
    (ebeg : beg = (m1 * (k2 - 1) - m2 * (k1 - 1)) / den) :
    alg + beg = 2 * (m1 * k2 - m2 * k1) / den := by
  subst ebeg ealg eden
  ring

/-- With (b − x·a)/a = (1 + β)(1 − 2x)/(1 − β), the coefficient of a·r^(x−1) in the normal stress that acts across the line ahead of the tip, x(1 + 2x + (b − x·a)/a), equals 2x(1 − 2βx)/(1 − β). Here x and β are positive and β is not 1. -/
theorem stress_coefficient_ahead_of_tip_simplified (x be : ℝ) (hx : 0 < x) (hbe : 0 < be) (hne : 1 - be ≠ 0) :
    x * (1 + 2 * x + (1 + be) * (1 - 2 * x) / (1 - be)) = 2 * x * (1 - 2 * be * x) / (1 - be) := by
  field_simp
  ring

end FilmCrackWithItsTipAt
